import Mathlib

/-!
# Fluorine atoms consumed by a silicon film on a tube wall: diffusion and reaction probability

Fluorine atoms diffuse radially through a carrier gas to a silicon film on the inner wall of a tube, in a steady state. Between the radius rA, where their density nA is read, and the wall radius rB, where it is nW, they are neither made nor lost. D0 is their diffusion coefficient.

The film consumes a fraction g of the arriving atoms. The quantity Y = nA·v/(4Γ), with mean speed v and net flux Γ into the film, is linear in the gas pressure. Its intercept at zero pressure is x = 1/g − 1/2, so g = 1/(x + 1/2). A line is fitted to Y at the pressures xa, xb, xc with weights wa, wb, wc, each equal to 1/Y². The true density is (1 + e1) times the reading, which multiplies the intercept by 1 + e1.
-/

open Real

namespace FluorineAtomsConsumedByASilicon

/-- For the logarithmic density profile between rA and rB, the outward diffusion flux at the wall, −D0 times the radial derivative of the density, equals D0·(nA − nW)/(rB·ln(rB/rA)). -/
theorem wall_flux_of_logarithmic_density_profile (rA rB nA nW D0 : ℝ) (hrA : 0 < rA) (hrB : 0 < rB) (hnA : 0 < nA) (hnW : 0 < nW)
    (hD0 : 0 < D0) (hne : log (rB / rA) ≠ 0) (hne1 : rB * log (rB / rA) ≠ 0) :
    (-D0) * deriv (fun r ↦ nW + (nA - nW) * log (rB / r) / log (rB / rA)) rB = D0 * (nA - nW) / (rB * log (rB / rA)) := by
  have hder : HasDerivAt (fun r ↦ nW + (nA - nW) * log (rB / r) / log (rB / rA)) _ rB :=
    (((((hasDerivAt_const _ rB).fun_div (hasDerivAt_id' _) (by positivity)).log (by positivity)).const_mul (nA - nW)).div_const (log (rB / rA))).const_add nW
  rw [hder.deriv]
  field_simp
  ring

/-- For three readings, the determinant of the weighted line fit equals the sum, over all pairs of readings, of the product of their weights times the square of their pressure difference. -/
theorem fit_determinant_eq_sum_over_pressure_pairs (wa wb wc xa xb xc : ℝ) (hwa : 0 < wa) (hwb : 0 < wb) (hwc : 0 < wc) (hxa : 0 < xa)
    (hxb : 0 < xb) (hxc : 0 < xc) :
    (wa + wb + wc) * (wa * xa ^ 2 + wb * xb ^ 2 + wc * xc ^ 2) - (wa * xa + wb * xb + wc * xc) ^ 2 = wa * wb * (xa - xb) ^ 2 + wa * wc * (xa - xc) ^ 2 + wb * wc * (xb - xc) ^ 2 := by
  ring

/-- The derivative of the reaction probability g = 1/(x + 1/2) with respect to the intercept x is −g². -/
theorem deriv_reaction_probability_wrt_intercept (x : ℝ) (hx : 0 < x) :
    deriv (fun x ↦ 1 / (x + 1 / 2)) x = -(1 / (x + 1 / 2)) ^ 2 := by
  have hder : HasDerivAt (fun x ↦ 1 / (x + 1 / 2)) _ x :=
    (hasDerivAt_const _ 1).fun_div ((hasDerivAt_id' _).add_const (1 / 2)) (by positivity)
  rw [hder.deriv]
  field_simp
  ring

/-- When the intercept x is multiplied by 1 + e1, the derivative of ln g with respect to e1 at e1 = 0 is −(1 − g/2), where g on the right is the value at e1 = 0. -/
theorem deriv_log_reaction_probability_wrt_density_scale_error (x : ℝ) (hx : 0 < x) :
    deriv (fun e1 ↦ -log ((1 + e1) * x + 1 / 2)) 0 = -(1 - 1 / (2 * (x + 1 / 2))) := by
  have hder : HasDerivAt (fun e1 ↦ -log ((1 + e1) * x + 1 / 2)) _ 0 :=
    (((((hasDerivAt_id' _).const_add 1).mul_const x).add_const (1 / 2)).log (by positivity)).fun_neg
  rw [hder.deriv]
  field_simp
  ring

end FluorineAtomsConsumedByASilicon
